import Mathlib

/-!
# Jahn-Teller energy and pseudorotation levels in the E ⊗ e model

A Cu²⁺ ion on an octahedral site in MgO is modelled with one hole in its e_g orbital pair, coupled linearly to two e_g vibrational modes of angular frequency ω. Spin-orbit coupling and warping are left out. With ρ the radial mode coordinate in units of the oscillator length √(ħ/(Mω)), M being the mode mass, the lower potential sheet is ħω(ρ²/2 − kρ). Here k > 0 is the dimensionless coupling constant and also the radius of the circular trough in these units. The Jahn-Teller energy is E_JT = ħωk²/2. For motion around the trough, the radius in the centrifugal energy is fixed at ρ = k. W stands for the vibrational quantum ħω, and jj for the pseudorotation quantum number j, which takes the values ±1/2, ±3/2, … in the model.
-/

open Real

namespace JahnTellerEnergyAndPseudorotationLevels

/-- At the radius ρ = k, the lower-sheet energy ρ²/2 − kρ, in units of ħω, equals −k²/2. -/
theorem lower_sheet_energy_at_trough_radius (k : ℝ) (hk : 0 < k) :
    k ^ 2 / 2 - k * k = (-k ^ 2) / 2 := by
  ring

/-- The pseudorotation energy ħωj²/(2k²) equals (ħω)²j²/(4E_JT), with E_JT = ħωk²/2. -/
theorem pseudorotation_energy_in_terms_of_jahn_teller_energy (k W jj : ℝ) (hk : 0 < k) (hW : 0 < W) :
    W * jj ^ 2 / (2 * k ^ 2) = W ^ 2 * jj ^ 2 / (4 * (W * k ^ 2 / 2)) := by
  field_simp
  ring

end JahnTellerEnergyAndPseudorotationLevels
